import Mathlib

/-!
# Closest Slater determinant and Hartree–Fock: an overlap bound and the slope of a bond energy

A normalised fermion state Ψ contains no single excitations from a normalised reference Slater determinant Φ₀. Here ca = |⟨Φ₀|Ψ⟩| and rr = √(1 − ca²). Another determinant Φ, scaled so that ⟨Φ₀|Φ⟩ = 1, has norm u. The bound |⟨Φ|Ψ⟩|/u ≤ (ca + √2·rr·(u − 1))/u is taken as given.

In a model of H₂O, each O–H bond holds two electrons in orthonormal orbitals O and H, with orbital energies −Dp/2 and +Dp/2. The hopping matrix element is −tp, and the on-site repulsion is Up. Doubly occupying the orbital cos(th)·O + sin(th)·H, with mixing angle th, gives the restricted Hartree–Fock trial energy of one bond, also taken as given:

e(th) = −Dp·cos(2·th) − 2·tp·sin(2·th) + Up·(1 − sin²(2·th)/2).
-/

open Real

namespace ClosestSlaterDeterminantAndHartreeFock

/-- For positive u, ca and rr, the bound (ca + √2·rr·(u − 1))/u on the normalised overlap equals the reference overlap ca minus (ca − √2·rr)·(1 − 1/u). -/
theorem overlap_bound_eq_reference_overlap_sub_product (u ca rr : ℝ) (hu : 0 < u) (hca : 0 < ca) (hrr : 0 < rr) :
    (ca + √2 * rr * (u - 1)) / u = ca - (ca - √2 * rr) * (1 - 1 / u) := by
  field_simp
  ring

/-- For positive tp, Up and Dp, and where sin(2·th) and cos(2·th) are both nonzero, the derivative of the bond energy e with respect to the mixing angle th equals 2·sin(2·th)·cos(2·th)·(Dp/cos(2·th) − 2·tp/sin(2·th) − Up). -/
theorem bond_energy_derivative_factorised (th tp Up Dp : ℝ) (htp : 0 < tp) (hUp : 0 < Up) (hDp : 0 < Dp) (hne : cos (2 * th) ≠ 0)
    (hne1 : sin (2 * th) ≠ 0) :
    deriv (fun th ↦ (-Dp) * cos (2 * th) - 2 * tp * sin (2 * th) + Up * (1 - (sin (2 * th)) ^ 2 / 2)) th = 2 * sin (2 * th) * cos (2 * th) * (Dp / cos (2 * th) - 2 * tp / sin (2 * th) - Up) := by
  have hder : HasDerivAt (fun th ↦ (-Dp) * cos (2 * th) - 2 * tp * sin (2 * th) + Up * (1 - (sin (2 * th)) ^ 2 / 2)) _ th :=
    ((((hasDerivAt_id' _).const_mul 2).cos.const_mul (-Dp)).fun_sub (((hasDerivAt_id' _).const_mul 2).sin.const_mul (2 * tp))).fun_add ((((((hasDerivAt_id' _).const_mul 2).sin.fun_pow 2).div_const 2).const_sub 1).const_mul Up)
  rw [hder.deriv]
  field_simp
  ring

end ClosestSlaterDeterminantAndHartreeFock
